import Mathlib

/-!
# Kink-pair nucleation at a receding atomic step: stationary balance and activation energies

An atomic step is etched row by row. Pairs of opposite kinks form at random along its edge at the rate J per unit length and unit time. The two kinks of a pair run apart, each at the constant speed u, and opposite kinks that meet annihilate. C is the period of a closed step. On it, the probability density for N kinks of each direction at given positions is taken proportional to (J/(2u))ᴺ.

The recession velocity is taken as a√(2Ju) for a long step and as aJL for a short segment of length L whose ends absorb kinks; a is the depth of a row. For the temperature dependence, b = 1/(k_B T), J = J0 exp(−EJ b) and u = u0 exp(−Eu b), with constant J0 and u0. The apparent activation energy is minus the derivative of the logarithm of the velocity with respect to b.
-/

open Real

namespace KinkPairNucleationAtAReceding

/-- For a closed step with two kinks of each direction, the gain in probability density through annihilation in states with three of each equals the loss through nucleation of a new pair. -/
theorem annihilation_gain_eq_nucleation_loss_for_two_kink_pairs (C J u : ℝ) (hC : 0 < C) (hJ : 0 < J) (hu : 0 < u) :
    2 * u * C * (J / (2 * u)) ^ 3 = J * C * (J / (2 * u)) ^ 2 := by
  field_simp

/-- For the long-step velocity a√(2Ju), the apparent activation energy is half the sum of the activation energies of pair nucleation and kink motion. -/
theorem long_step_activation_energy_eq_half_sum (a EJ Eu J0 u0 b : ℝ) (ha : 0 < a) (hEJ : 0 < EJ) (hEu : 0 < Eu) (hJ0 : 0 < J0)
    (hu0 : 0 < u0) (hb : 0 < b) :
    -deriv (fun b ↦ log (a * √(2 * J0 * exp ((-EJ) * b) * u0 * exp ((-Eu) * b)))) b = (EJ + Eu) / 2 := by
  have hder : HasDerivAt (fun b ↦ log (a * √(2 * J0 * exp ((-EJ) * b) * u0 * exp ((-Eu) * b)))) _ b :=
    (((((((hasDerivAt_id' _).const_mul (-EJ)).exp.const_mul (2 * J0)).mul_const u0).fun_mul ((hasDerivAt_id' _).const_mul (-Eu)).exp).sqrt (by positivity)).const_mul a).log (by positivity)
  rw [hder.deriv]
  field_simp
  rw [Real.sq_sqrt (by positivity)]
  ring

/-- For the short-segment velocity aJL, the apparent activation energy is the activation energy of pair nucleation. -/
theorem short_segment_activation_energy_eq_nucleation_energy (L a EJ J0 b : ℝ) (hL : 0 < L) (ha : 0 < a) (hEJ : 0 < EJ) (hJ0 : 0 < J0) (hb : 0 < b) :
    -deriv (fun b ↦ log (a * J0 * exp ((-EJ) * b) * L)) b = EJ := by
  have hder : HasDerivAt (fun b ↦ log (a * J0 * exp ((-EJ) * b) * L)) _ b :=
    ((((hasDerivAt_id' _).const_mul (-EJ)).exp.const_mul (a * J0)).mul_const L).log (by positivity)
  rw [hder.deriv]
  field_simp

end KinkPairNucleationAtAReceding
